import Mathlib

/-!
# Electron–phonon energy transfer: Fermi and Bose function identities

Electrons in a metal, with a Fermi–Dirac distribution at temperature Tₑ, exchange phonons of energy ħω with a lattice at temperature T_L. A phonon is emitted or absorbed when an electron moves between two levels separated by ħω.

In the first two theorems, x is the energy of the lower level, measured from the Fermi level and divided by kTₑ, and w is ħω/kTₑ. The levels considered lie above the Fermi level. The occupation of the lower level is 1/(exp x + 1), and 1/(exp w − 1) is the Bose function at Tₑ.

In the third theorem, x is ħω/kTₑ, y is ħω/kT_L, and a stands for one of the numbers 2πn (n = 1, 2, …) in the expansion N + 1/2 = 1/x + Σ 2x/(x² + a²) of the Bose function N at Tₑ; y replaces x at T_L.
-/

open Real

namespace ElectronPhononEnergyTransferFermiAnd

/-- The occupation of the upper level times the vacancy of the lower level equals the Bose function at the electron temperature times the lower occupation minus the upper one. -/
theorem upper_occupied_lower_empty_eq_bose_mul_occupation_difference (x w : ℝ) (hx : 0 < x) (hw : 0 < w) (hne : exp w - 1 ≠ 0) :
    1 / (exp (x + w) + 1) * (1 - 1 / (exp x + 1)) = 1 / (exp w - 1) * (1 / (exp x + 1) - 1 / (exp (x + w) + 1)) := by
  simp only [Real.exp_add, Real.exp_sub, Real.exp_neg]
  field_simp
  ring

/-- The occupation of the lower level times the vacancy of the upper level equals the Bose function at the electron temperature plus one, times the lower occupation minus the upper one. -/
theorem lower_occupied_upper_empty_eq_bose_add_one_mul_occupation_difference (x w : ℝ) (hx : 0 < x) (hw : 0 < w) (hne : exp w - 1 ≠ 0) :
    1 / (exp x + 1) * (1 - 1 / (exp (x + w) + 1)) = (1 / (exp w - 1) + 1) * (1 / (exp x + 1) - 1 / (exp (x + w) + 1)) := by
  simp only [Real.exp_add, Real.exp_sub, Real.exp_neg]
  field_simp
  ring

/-- Half of one term of the sum in the Bose function's expansion, taken at the electron temperature minus the same at the lattice temperature, equals (x − y)(a² − xy) divided by the product of the two denominators. -/
theorem bose_expansion_half_term_difference_factored (x y a : ℝ) (hx : 0 < x) (hy : 0 < y) (ha : 0 < a) :
    x / (x ^ 2 + a ^ 2) - y / (y ^ 2 + a ^ 2) = (x - y) * (a ^ 2 - x * y) / ((x ^ 2 + a ^ 2) * (y ^ 2 + a ^ 2)) := by
  field_simp
  ring

end ElectronPhononEnergyTransferFermiAnd
